import Mathlib

/-!
# Growth of a GaF₃ film on Ga₂O₃ in HF

HF gas converts Ga₂O₃ to GaF₃ by Ga₂O₃ + 6HF → 2GaF₃ + 3H₂O. The HF dissolves in the fluoride film, diffuses through it with a stationary profile and reacts at the oxide with a flux proportional to its concentration there. Water escapes unhindered, and the HF step starts without a film.

x is the film thickness, d the diffusivity of HF in the film, w the rate constant of the reaction (flux divided by concentration at the oxide) and cs the concentration of dissolved HF at the outer surface of the film. s is the time since the start of the HF step, l the length d/w, and q = v·d·cs/3, where v is the fluoride volume per Ga; q and l are constant in time.
-/

open Real

namespace GrowthOfAGafFilmOn

/-- When the HF concentration at the oxide is d·cs/(x + d/w)/w, the flux consumed by the reaction equals the flux diffusing through the film. -/
theorem reaction_flux_eq_diffusion_flux (x d w cs : ℝ) (hx : 0 < x) (hd : 0 < d) (hw : 0 < w) (hcs : 0 < cs) :
    w * (d * cs / (x + d / w)) / w = d * (cs - d * cs / (x + d / w) / w) / x := by
  field_simp
  ring

/-- A film of thickness l·(√(1 + 2qs/l²) − 1) at time s grows at a rate equal to q divided by the sum of this thickness and l. -/
theorem film_thickness_satisfies_growth_law (q l s : ℝ) (hq : 0 < q) (hl : 0 < l) (hs : 0 < s)
    (hne : l * (√(1 + 2 * q * s / l ^ 2) - 1) + l ≠ 0) :
    deriv (fun s ↦ l * (√(1 + 2 * q * s / l ^ 2) - 1)) s = q / (l * (√(1 + 2 * q * s / l ^ 2) - 1) + l) := by
  have hder : HasDerivAt (fun s ↦ l * (√(1 + 2 * q * s / l ^ 2) - 1)) _ s :=
    ((((((hasDerivAt_id' _).const_mul (2 * q)).div_const (l ^ 2)).const_add 1).sqrt (by positivity)).sub_const 1).const_mul l
  rw [hder.deriv]
  grind

end GrowthOfAGafFilmOn
